import Mathlib

/-!
# Dimer pairing and the order of hydrogen desorption from Si(100)

Each Si(100) surface dimer offers two sites for hydrogen. Dimers are independent and in equilibrium. H₂ desorbs only from doubly occupied dimers, at a rate proportional to their fraction.

Here x is the coverage (H atoms per surface Si atom) and w = exp(e/kT), with pairing energy e = 2E₁−E₀−E₂, where Eⱼ is the energy of a dimer carrying j atoms. The fractions of doubly occupied and empty dimers are pt and ut = 1−2x+pt. Equilibrium requires pt·ut = w(x−pt)², whose physical root is taken as given: pt = x−2x(1−x)/(1+Dt), with Dt = √(1+4(w−1)x(1−x)).

For low coverage and strong pairing (x ≪ 1, w ≫ 1), y = w·x is the scaled coverage, and ys = 1−2/(1+√(1+4y)) is the limiting form of pt/x, the fraction of H atoms that are paired. The local desorption order is ∂ln(rate)/∂ln(x) at fixed temperature.
-/

open Real

namespace DimerPairingAndTheOrderOf

/-- The fraction of doubly occupied dimers, pt = x − 2x(1 − x)/(1 + Dt), can also be written as x(Dt − 1 + 2x)/(1 + Dt). -/
theorem doubly_occupied_fraction_equivalent_form (x w Dt pt : ℝ) (hx : 0 < x) (hw : 0 < w) (hne : 1 + Dt ≠ 0)
    (eDt : Dt = √(1 + 4 * (w - 1) * x * (1 - x))) (ept : pt = x - 2 * x * (1 - x) / (1 + Dt)) :
    pt = x * (Dt - 1 + 2 * x) / (1 + Dt) := by
  subst ept eDt
  field_simp
  ring

/-- At the same pairing factor w, the closed form for the fraction of doubly occupied dimers at coverage 1 − x equals the fraction ut of empty dimers at coverage x. -/
theorem doubly_occupied_at_complementary_coverage_eq_empty (x w Dt pt ut : ℝ) (hx : 0 < x) (hw : 0 < w) (hne : 1 + Dt ≠ 0)
    (hne1 : 1 + √(1 + 4 * (w - 1) * (1 - x) * (1 - (1 - x))) ≠ 0)
    (eDt : Dt = √(1 + 4 * (w - 1) * x * (1 - x))) (ept : pt = x - 2 * x * (1 - x) / (1 + Dt))
    (eut : ut = 1 - 2 * x + pt) :
    1 - x - 2 * (1 - x) * (1 - (1 - x)) / (1 + √(1 + 4 * (w - 1) * (1 - x) * (1 - (1 - x)))) = ut := by
  subst eut ept eDt
  ring

/-- For scaled coverage y > 0, the paired fraction ys = 1 − 2/(1 + √(1 + 4y)) satisfies ys = y(1 − ys)², the equilibrium condition at low coverage and strong pairing. -/
theorem paired_fraction_solves_scaled_quadratic (y ys : ℝ) (hy : 0 < y) (eys : ys = 1 - 2 / (1 + √(1 + 4 * y))) :
    ys = y * (1 - ys) ^ 2 := by
  subst eys
  grind

/-- For scaled coverage y > 0, the local desorption order at low coverage and strong pairing, written as (y/ys)·d(ys)/dy + 1, equals 1 + 1/√(1 + 4y). -/
theorem desorption_order_in_scaled_coverage (y ys : ℝ) (hy : 0 < y) (hne : ys ≠ 0) (eys : ys = 1 - 2 / (1 + √(1 + 4 * y))) :
    y * deriv (fun y ↦ 1 - 2 / (1 + √(1 + 4 * y))) y / ys + 1 = 1 + 1 / √(1 + 4 * y) := by
  subst eys
  have hder : HasDerivAt (fun y ↦ 1 - 2 / (1 + √(1 + 4 * y))) _ y :=
    ((hasDerivAt_const _ 2).fun_div (((((hasDerivAt_id' _).const_mul 4).const_add 1).sqrt (by positivity)).const_add 1) (by positivity)).const_sub 1
  rw [hder.deriv]
  grind

end DimerPairingAndTheOrderOf
